import Mathlib

/-!
# The quintic bridge between two pair potentials and the switching polynomial

An inner pair potential U at separation r₁ is joined to an outer potential V at r₂. With h = r₂ − r₁, t = (r − r₁)/h and primes denoting derivatives with respect to the separation r, the end data are u0 = U(r₁), u1 = hU′(r₁), u2 = h²U″(r₁), v0 = V(r₂), v1 = hV′(r₂), v2 = h²V″(r₂).

The bridge is P(t) = u0 + u1·t + u2·t²/2 + c₃t³ + c₄t⁴ + c₅t⁵, with
c₃ = 10D₀ − 4D₁ + D₂/2,
c₄ = −15D₀ + 7D₁ − D₂,
c₅ = 6D₀ − 3D₁ + D₂/2,
where D₀ = v0−u0−u1−u2/2, D₁ = v1−u1−u2 and D₂ = v2−u2.

Sx is the value of the switching polynomial that cuts off a potential between separations r_s and r_c, at x = (r−r_s)/(r_c−r_s).
-/

open Real

namespace TheQuinticBridgeBetweenTwoPair

/-- For arbitrary end data, the quintic bridge takes the value v0 of the outer potential at the outer end of the window, t = 1. -/
theorem quintic_bridge_matches_outer_value (u0 u1 u2 v0 v1 v2 : ℝ) :
    u0 + u1 * 1 + u2 * 1 ^ 2 / 2 + (10 * (v0 - u0 - u1 - u2 / 2) - 4 * (v1 - u1 - u2) + (v2 - u2) / 2) * 1 ^ 3 + ((-15) * (v0 - u0 - u1 - u2 / 2) + 7 * (v1 - u1 - u2) - (v2 - u2)) * 1 ^ 4 + (6 * (v0 - u0 - u1 - u2 / 2) - 3 * (v1 - u1 - u2) + (v2 - u2) / 2) * 1 ^ 5 = v0 := by
  ring

/-- With u0 = 1 and the other five end data zero, the quintic bridge evaluated at x equals the switching polynomial Sx = 1 − 10x³ + 15x⁴ − 6x⁵. -/
theorem quintic_bridge_reduces_to_switching_polynomial (x Sx : ℝ) (eSx : Sx = 1 - 10 * x ^ 3 + 15 * x ^ 4 - 6 * x ^ 5) :
    1 + 0 * x + 0 * x ^ 2 / 2 + (10 * (0 - 1 - 0 - 0 / 2) - 4 * (0 - 0 - 0) + (0 - 0) / 2) * x ^ 3 + ((-15) * (0 - 1 - 0 - 0 / 2) + 7 * (0 - 0 - 0) - (0 - 0)) * x ^ 4 + (6 * (0 - 1 - 0 - 0 / 2) - 3 * (0 - 0 - 0) + (0 - 0) / 2) * x ^ 5 = Sx := by
  subst eSx
  ring

end TheQuinticBridgeBetweenTwoPair
